import Mathlib

/-!
# Terracing of a lamellar diblock copolymer film: free energy and the force on a step

An incompressible diblock copolymer film (chain volume v) forms lamellae parallel to a substrate. Each leaflet (half a period, thickness l, area a = v/l per chain) has interfacial tension gam and stretching energy K·l²/2 per chain. The bulk period L satisfies K/v = 8·gam/L³. Wetting contributes a constant Gam per area; steps between terraces cost nothing. A flat piece with n periods and thickness hh = lam·n·L (lam is the stretch ratio) has free energy per area F(hh) = Gam + 2·n·gam + gam·hh³/(n²·L³). Unstrained terraces of mean thickness hh have free energy per area T(hh) = Gam + 3·gam·hh/L. The film's mean thickness is x·L, and ten is a leaflet's net lateral tension. With area fraction phi at n+1 periods and the rest at n, Pf is the force per step length tending to enlarge the higher terrace.
-/

open Real

namespace TerracingOfALamellarDiblockCopolymer

/-- The free energy of one chain, K·l²/2 + gam·v/l, has derivative K·l − gam·v/l² with respect to the leaflet thickness l. -/
theorem chain_energy_derivative (K v gam l : ℝ) (hK : 0 < K) (hv : 0 < v) (hgam : 0 < gam) (hl : 0 < l) :
    deriv (fun l ↦ K * l ^ 2 / 2 + gam * v / l) l = K * l - gam * v / l ^ 2 := by
  have hder : HasDerivAt (fun l ↦ K * l ^ 2 / 2 + gam * v / l) _ l :=
    ((((hasDerivAt_id' _).fun_pow 2).const_mul K).div_const 2).fun_add ((hasDerivAt_const _ (gam * v)).fun_div (hasDerivAt_id' _) (by positivity))
  rw [hder.deriv]
  ring

/-- A flat piece with n periods and stretch ratio lam has free energy per area Gam + n·gam·(lam³ + 2). -/
theorem flat_energy_in_terms_of_stretch_ratio (gam Gam lam n L : ℝ) (hgam : 0 < gam) (hGam : 0 < Gam) (hlam : 0 < lam) (hn : 0 < n)
    (hL : 0 < L) :
    Gam + 2 * n * gam + gam * (lam * n * L) ^ 3 / (n ^ 2 * L ^ 3) = Gam + n * gam * (lam ^ 3 + 2) := by
  field_simp
  ring

/-- At thickness lam·n·L, the derivative of F with respect to thickness is 3·gam·lam²/L. At a given stretch ratio it does not depend on the number of periods. -/
theorem flat_energy_slope (gam Gam lam n L : ℝ) (hgam : 0 < gam) (hGam : 0 < Gam) (hlam : 0 < lam) (hn : 0 < n)
    (hL : 0 < L) :
    deriv (fun hh ↦ Gam + 2 * n * gam + gam * hh ^ 3 / (n ^ 2 * L ^ 3)) (lam * n * L) = 3 * gam * lam ^ 2 / L := by
  have hder : HasDerivAt (fun hh ↦ Gam + 2 * n * gam + gam * hh ^ 3 / (n ^ 2 * L ^ 3)) _ (lam * n * L) :=
    ((((hasDerivAt_id' _).fun_pow 3).const_mul gam).div_const (n ^ 2 * L ^ 3)).const_add (Gam + 2 * n * gam)
  rw [hder.deriv]
  field_simp
  ring

/-- The tangent to F at thickness lam·n·L has the intercept Gam + 2·n·gam·(1 − lam³) at zero thickness. -/
theorem flat_energy_tangent_intercept (gam Gam lam n L : ℝ) (hgam : 0 < gam) (hGam : 0 < Gam) (hlam : 0 < lam) (hn : 0 < n)
    (hL : 0 < L) :
    Gam + 2 * n * gam + gam * (lam * n * L) ^ 3 / (n ^ 2 * L ^ 3) - lam * n * L * deriv (fun hh ↦ Gam + 2 * n * gam + gam * hh ^ 3 / (n ^ 2 * L ^ 3)) (lam * n * L) = Gam + 2 * n * gam * (1 - lam ^ 3) := by
  have hder : HasDerivAt (fun hh ↦ Gam + 2 * n * gam + gam * hh ^ 3 / (n ^ 2 * L ^ 3)) _ (lam * n * L) :=
    ((((hasDerivAt_id' _).fun_pow 3).const_mul gam).div_const (n ^ 2 * L ^ 3)).const_add (Gam + 2 * n * gam)
  rw [hder.deriv]
  field_simp
  ring

/-- For a flat piece with n periods and stretch ratio lam, the difference F − T at its thickness is n·gam·(lam − 1)²·(lam + 2). -/
theorem flat_energy_excess_in_terms_of_stretch_ratio (gam Gam lam n L : ℝ) (hgam : 0 < gam) (hGam : 0 < Gam) (hlam : 0 < lam) (hn : 0 < n)
    (hL : 0 < L) :
    Gam + 2 * n * gam + gam * (lam * n * L) ^ 3 / (n ^ 2 * L ^ 3) - (Gam + 3 * gam * (lam * n * L) / L) = n * gam * (lam - 1) ^ 2 * (lam + 2) := by
  field_simp
  ring

/-- At thickness x·L, the free energy per area of a flat film with n periods minus the value T for unstrained terraces is gam·(x − n)²·(x + 2n)/n². -/
theorem flat_energy_excess_in_terms_of_mean_thickness (gam Gam n x L : ℝ) (hgam : 0 < gam) (hGam : 0 < Gam) (hn : 0 < n) (hx : 0 < x)
    (hL : 0 < L) :
    Gam + 2 * n * gam + gam * (x * L) ^ 3 / (n ^ 2 * L ^ 3) - (Gam + 3 * gam * (x * L) / L) = gam * (x - n) ^ 2 * (x + 2 * n) / n ^ 2 := by
  field_simp
  ring

/-- The free energy per area of a flat film, without the wetting term and in units of gam, is 2n + x³/n². Its derivative with respect to n, treated as continuous at fixed x, is 2·(1 − x³/n³). -/
theorem flat_energy_derivative_in_period_number (n x : ℝ) (hn : 0 < n) (hx : 0 < x) :
    deriv (fun n ↦ 2 * n + x ^ 3 / n ^ 2) n = 2 * (1 - x ^ 3 / n ^ 3) := by
  have hder : HasDerivAt (fun n ↦ 2 * n + x ^ 3 / n ^ 2) _ n :=
    ((hasDerivAt_id' _).const_mul 2).fun_add ((hasDerivAt_const _ (x ^ 3)).fun_div ((hasDerivAt_id' _).fun_pow 2) (by positivity))
  rw [hder.deriv]
  field_simp
  ring

/-- The derivative of the free energy of one chain with respect to its area a, at fixed chain volume and at a = v/l, equals the lateral tension of the leaflet, ten = gam − K·l³/v. -/
theorem leaflet_tension_eq_area_derivative_of_chain_energy (K v gam l ten : ℝ) (hK : 0 < K) (hv : 0 < v) (hgam : 0 < gam) (hl : 0 < l)
    (eten : ten = gam - K * l ^ 2 / v * l) :
    deriv (fun a ↦ K * (v / a) ^ 2 / 2 + gam * v / (v / a)) (v / l) = ten := by
  subst eten
  have hder : HasDerivAt (fun a ↦ K * (v / a) ^ 2 / 2 + gam * v / (v / a)) _ (v / l) :=
    (((((hasDerivAt_const _ v).fun_div (hasDerivAt_id' _) (by positivity)).fun_pow 2).const_mul K).div_const 2).fun_add ((hasDerivAt_const _ (gam * v)).fun_div ((hasDerivAt_const _ v).fun_div (hasDerivAt_id' _) (by positivity)) (by positivity))
  rw [hder.deriv]
  field_simp
  ring

/-- The derivative of the leaflet tension gam − K·l³/v with respect to l, multiplied by −v/l, equals 3·K·l. This product is the Gibbs–Duhem expression for the derivative of a chain's chemical potential with respect to l. -/
theorem gibbs_duhem_slope_of_chemical_potential (K v gam l : ℝ) (hK : 0 < K) (hv : 0 < v) (hgam : 0 < gam) (hl : 0 < l) :
    (-(v / l)) * deriv (fun l ↦ gam - K * l ^ 2 / v * l) l = 3 * K * l := by
  have hder : HasDerivAt (fun l ↦ gam - K * l ^ 2 / v * l) _ l :=
    (((((hasDerivAt_id' _).fun_pow 2).const_mul K).div_const v).fun_mul (hasDerivAt_id' _)).const_sub gam
  rw [hder.deriv]
  field_simp
  ring

/-- For phi > 0, the function Q(phi) = −gam·x³/(n + phi)² − 2·gam·(n + phi) has as its derivative with respect to phi the force on the step, Pf = 2·gam·(x³/(n + phi)³ − 1). -/
theorem step_force_antiderivative (gam n x phi Pf : ℝ) (hgam : 0 < gam) (hn : 0 < n) (hx : 0 < x) (hphi : 0 < phi)
    (ePf : Pf = 2 * gam * (x ^ 3 / (n + phi) ^ 3 - 1)) :
    deriv (fun phi ↦ (-gam) * x ^ 3 / (n + phi) ^ 2 - 2 * gam * (n + phi)) phi = Pf := by
  subst ePf
  have hder : HasDerivAt (fun phi ↦ (-gam) * x ^ 3 / (n + phi) ^ 2 - 2 * gam * (n + phi)) _ phi :=
    ((hasDerivAt_const _ ((-gam) * x ^ 3)).fun_div (((hasDerivAt_id' _).const_add n).fun_pow 2) (by positivity)).fun_sub (((hasDerivAt_id' _).const_add n).const_mul (2 * gam))
  rw [hder.deriv]
  field_simp
  ring

/-- At the lever-rule value phi = x − n, the antiderivative Q of the step force equals −3·gam·x. -/
theorem step_force_antiderivative_at_lever_rule (gam n x : ℝ) (hgam : 0 < gam) (hn : 0 < n) (hx : 0 < x) (hne : (n + (x - n)) ^ 2 ≠ 0) :
    (-gam) * x ^ 3 / (n + (x - n)) ^ 2 - 2 * gam * (n + (x - n)) = (-3) * gam * x := by
  grind

/-- The difference Q(x − n) − Q(0) of the step force's antiderivative equals gam·(x − n)²·(x + 2n)/n². For n < x < n + 1, this is the work per area delivered as the flat film of n periods reversibly forms terraces in lever-rule proportions. -/
theorem work_of_terracing_from_flat_film (gam n x : ℝ) (hgam : 0 < gam) (hn : 0 < n) (hx : 0 < x) (hne : (n + (x - n)) ^ 2 ≠ 0)
    (hne1 : (n + 0) ^ 2 ≠ 0) :
    (-gam) * x ^ 3 / (n + (x - n)) ^ 2 - 2 * gam * (n + (x - n)) - ((-gam) * x ^ 3 / (n + 0) ^ 2 - 2 * gam * (n + 0)) = gam * (x - n) ^ 2 * (x + 2 * n) / n ^ 2 := by
  grind

end TerracingOfALamellarDiblockCopolymer
